import Mathlib

/-!
# Slope and intercept of the Richardson plot for a barrier linear in temperature

Electrons cross a contact between a metal and an n-type semiconductor by thermionic emission over a uniform, bias-independent barrier far above both Fermi levels. The saturation current density is taken as given: Jₛ = A*·T²·exp(−q·φ/(k·T)), where q is the elementary charge, k Boltzmann's constant, T the absolute temperature and A* the Richardson constant. In the temperature interval considered, the barrier height, a voltage, is assumed linear: φ = p0 − aa·T. Thus p0 is the barrier extrapolated to T = 0, and aa = −dφ/dT is positive for a barrier that falls with temperature.

The Richardson plot shows y = ln(Jₛ/(Aᵤ·T²)) against x = 1/T, with the unit Aᵤ = 1 A·cm⁻²·K⁻². With As = A*/Aᵤ, this gives y = ln(As·exp(−q·x·(p0 − aa/x)/k)) = ln As − q·x·(p0 − aa/x)/k. The quantities q, k, x, As and p0 are positive; aa may have either sign.
-/

open Real

namespace SlopeAndInterceptOfTheRichardson

/-- For a barrier linear in temperature, the slope dy/dx of the Richardson plot is −q·p0/k, independent of the inverse temperature x and of the coefficient aa. -/
theorem richardson_plot_slope_of_linear_barrier (q k x As p0 aa : ℝ) (hq : 0 < q) (hk : 0 < k) (hx : 0 < x) (hAs : 0 < As) (hp0 : 0 < p0) :
    deriv (fun x ↦ log (As * exp ((-q) * x * (p0 - aa / x) / k))) x = (-q) * p0 / k := by
  have hder : HasDerivAt (fun x ↦ log (As * exp ((-q) * x * (p0 - aa / x) / k))) _ x :=
    (((((hasDerivAt_id' _).const_mul (-q)).fun_mul (((hasDerivAt_const _ aa).fun_div (hasDerivAt_id' _) (by positivity)).const_sub p0)).div_const k).exp.const_mul As).log (by positivity)
  rw [hder.deriv]
  field_simp
  ring

/-- For a barrier linear in temperature, the tangent to the Richardson plot at any x > 0 meets the axis x = 0 at y − x·dy/dx = ln As + q·aa/k. -/
theorem richardson_plot_intercept_of_linear_barrier (q k x As p0 aa : ℝ) (hq : 0 < q) (hk : 0 < k) (hx : 0 < x) (hAs : 0 < As) (hp0 : 0 < p0) :
    log As - q * x * (p0 - aa / x) / k - x * deriv (fun x ↦ log As - q * x * (p0 - aa / x) / k) x = log As + q * aa / k := by
  have hder : HasDerivAt (fun x ↦ log As - q * x * (p0 - aa / x) / k) _ x :=
    ((((hasDerivAt_id' _).const_mul q).fun_mul (((hasDerivAt_const _ aa).fun_div (hasDerivAt_id' _) (by positivity)).const_sub p0)).div_const k).const_sub (log As)
  rw [hder.deriv]
  field_simp
  ring

end SlopeAndInterceptOfTheRichardson
